import Mathlib

/-!
# Compatibility triangle count in a ternary system and titanium fraction of MAX phases

At fixed temperature and pressure, a ternary system has nn solid phases inside its composition triangle and bb on the perimeter, the three corners included. Each solid is a stable point compound, and at most three solids coexist. The compatibility triangles, regions in which three solids coexist, then tile the composition triangle, with every solid at a corner of the tiling. The angles of these triangles add up to 2π around each interior phase, π at each of the bb − 3 perimeter phases that are not corners, and π at the three corners together. Since each triangle has the angle sum π, the total divided by π is the number of triangles. In the Ti-Al-N system, m is the index in the MAX phase formula Tiₘ₊₁AlNₘ.
-/

open Real

namespace CompatibilityTriangleCountInATernary

/-- The total angle of the compatibility triangles, divided by π, equals 2·nn + bb − 2. -/
theorem triangle_count_from_angle_sum (nn bb : ℝ) (hnn : 0 < nn) (hbb : 0 < bb) :
    (2 * π * nn + π * (bb - 3) + π) / π = 2 * nn + bb - 2 := by
  field_simp
  ring

/-- The atomic fraction of titanium in Tiₘ₊₁AlNₘ is 1/2 for every positive m. -/
theorem titanium_fraction_of_max_phase_eq_half (m : ℝ) (hm : 0 < m) :
    (m + 1) / (m + 1 + 1 + m) = 1 / 2 := by
  field_simp
  ring

end CompatibilityTriangleCountInATernary
